import Mathlib

/-!
# Two-state relaxation of a ferroelectric domain

A domain in a ferroelectric capacitor has two states, s = +1 and s = −1. It is written into s = +1 at time zero and then flips at random; t is the time since writing.

If the two states have equal energy, the domain flips in either direction at the same Arrhenius rate G. The probability q of s = +1 then obeys the rate equation dq/dt = −G·q + G·(1 − q).

In the biased case, the domain leaves s = +1 at the rate (1 − mu)/(2a) and leaves s = −1 at the rate (1 + mu)/(2a). Here a is the relaxation time and mu is the final mean state, with −1 ≤ mu < 1 in the model. The mean state is m = 2q − 1, so the states s = ±1 have probabilities (1 ± m)/2.
-/

open Real

namespace TwoStateRelaxationOfAFerroelectric

/-- For t > 0 and a flip rate G > 0, the probability q(t) = (1 + exp(−2Gt))/2 satisfies the rate equation dq/dt = −G·q + G·(1 − q). -/
theorem up_probability_solves_symmetric_rate_equation (t G : ℝ) (ht : 0 < t) (hG : 0 < G) :
    deriv (fun t ↦ (1 + exp ((-2) * G * t)) / 2) t = (-G) * (1 + exp ((-2) * G * t)) / 2 + G * (1 - (1 + exp ((-2) * G * t)) / 2) := by
  have hder : HasDerivAt (fun t ↦ (1 + exp ((-2) * G * t)) / 2) _ t :=
    (((hasDerivAt_id' _).const_mul ((-2) * G)).exp.const_add 1).div_const 2
  rw [hder.deriv]
  ring

/-- For t > 0 and a relaxation time a > 0, the mean state m(t) = mu + (1 − mu)·exp(−t/a) satisfies the rate equation for biased flipping, dm/dt = [−(1 − mu)(1 + m) + (1 + mu)(1 − m)]/(2a). -/
theorem mean_state_solves_biased_rate_equation (t a mu : ℝ) (ht : 0 < t) (ha : 0 < a) :
    deriv (fun t ↦ mu + (1 - mu) * exp ((-t) / a)) t = ((-(1 - mu)) * (1 + (mu + (1 - mu) * exp ((-t) / a))) + (1 + mu) * (1 - (mu + (1 - mu) * exp ((-t) / a)))) / (2 * a) := by
  have hder : HasDerivAt (fun t ↦ mu + (1 - mu) * exp ((-t) / a)) _ t :=
    (((hasDerivAt_id' _).fun_neg.div_const a).exp.const_mul (1 - mu)).const_add mu
  rw [hder.deriv]
  ring

end TwoStateRelaxationOfAFerroelectric
